import Mathlib

/-!
# The harmonic oscillator trajectory satisfies Hamilton's equations

A classical harmonic oscillator, such as one vibrational coordinate of a molecule, has coordinate Q, momentum P and Hamiltonian H = P²/(2μ) + μω²Q²/2. The motion is taken to obey Hamilton's equations, here dQ/dt = P/μ and dP/dt = −μω²Q. The two theorems check by differentiation that these equations are satisfied by

Q(t) = q cos(ωt) + p sin(ωt)/(μω),
P(t) = −μωq sin(ωt) + p cos(ωt).

In the theorems, mass is the reduced mass μ and om is the angular frequency ω, both positive, and t is the time. The symbols q and p are the initial coordinate and initial momentum, at time zero, and are held fixed in the derivatives with respect to t. The symbols qfor and pfor are the coordinate Q(t) and the momentum P(t) at time t.
-/

open Real

namespace TheHarmonicOscillatorTrajectorySatisfiesHamilton

/-- Along the oscillator trajectory, the time derivative of the coordinate equals the momentum at that time divided by the reduced mass: dQ/dt = P/μ. -/
theorem coordinate_time_derivative_eq_momentum_div_mass (q p t mass om pfor : ℝ) (hmass : 0 < mass) (hom : 0 < om)
    (epfor : pfor = (-mass) * om * q * sin (om * t) + p * cos (om * t)) :
    deriv (fun t ↦ q * cos (om * t) + p * sin (om * t) / (mass * om)) t = pfor / mass := by
  subst epfor
  have hder : HasDerivAt (fun t ↦ q * cos (om * t) + p * sin (om * t) / (mass * om)) _ t :=
    (((hasDerivAt_id' _).const_mul om).cos.const_mul q).fun_add ((((hasDerivAt_id' _).const_mul om).sin.const_mul p).div_const (mass * om))
  rw [hder.deriv]
  field_simp

/-- Along the oscillator trajectory, the time derivative of the momentum equals the harmonic restoring force at that time: dP/dt = −μω²Q. -/
theorem momentum_time_derivative_eq_restoring_force (q p t mass om qfor : ℝ) (hmass : 0 < mass) (hom : 0 < om)
    (eqfor : qfor = q * cos (om * t) + p * sin (om * t) / (mass * om)) :
    deriv (fun t ↦ (-mass) * om * q * sin (om * t) + p * cos (om * t)) t = (-mass) * om ^ 2 * qfor := by
  subst eqfor
  have hder : HasDerivAt (fun t ↦ (-mass) * om * q * sin (om * t) + p * cos (om * t)) _ t :=
    (((hasDerivAt_id' _).const_mul om).sin.const_mul ((-mass) * om * q)).fun_add (((hasDerivAt_id' _).const_mul om).cos.const_mul p)
  rw [hder.deriv]
  field_simp
  ring

end TheHarmonicOscillatorTrajectorySatisfiesHamilton
